import Mathlib

/-!
# Anharmonic free energy and cage potential in a model semiconductor crystal

In a model semiconductor crystal with the diamond structure, each atom moves independently in a fixed tetrahedral cage. For displacements u, v, w along the cube axes, its potential energy is U = ½·k1·(u² + v² + w²) + b1·u·v·w + g1·(u⁴ + v⁴ + w⁴). Here k1 is the stiffness, b1 the cubic coefficient and g1 the quartic coefficient, all positive. With the quartic term kept to first order and the cubic term to second order, the leading anharmonic free energy per atom at high temperature T is a·(k_B·T)², where k_B is Boltzmann's constant and a = 9·g1/k1² − b1²/(2·k1³). This formula for a is taken as given. For a displacement along the cube diagonal, u = v = w = −x, so x > 0 is the size of each of the three components.
-/

open Real

namespace AnharmonicFreeEnergyAndCagePotential

/-- The stiffness k1 times the derivative of the anharmonic coefficient a with respect to k1, at fixed b1 and g1, equals −[3(18·g1·k1 − b1²) − 18·g1·k1]/(2·k1³). -/
theorem stiffness_mul_deriv_anharmonic_coefficient (k1 b1 g1 : ℝ) (hk1 : 0 < k1) (hb1 : 0 < b1) (hg1 : 0 < g1) :
    k1 * deriv (fun k1 ↦ 9 * g1 / k1 ^ 2 - b1 ^ 2 / (2 * k1 ^ 3)) k1 = (-(3 * (18 * g1 * k1 - b1 ^ 2) - 18 * g1 * k1)) / (2 * k1 ^ 3) := by
  have hder : HasDerivAt (fun k1 ↦ 9 * g1 / k1 ^ 2 - b1 ^ 2 / (2 * k1 ^ 3)) _ k1 :=
    ((hasDerivAt_const _ (9 * g1)).fun_div ((hasDerivAt_id' _).fun_pow 2) (by positivity)).fun_sub ((hasDerivAt_const _ (b1 ^ 2)).fun_div (((hasDerivAt_id' _).fun_pow 3).const_mul 2) (by positivity))
  rw [hder.deriv]
  field_simp
  ring

/-- The quartic and cubic contributions to the anharmonic coefficient a combine into the single fraction (18·g1·k1 − b1²)/(2·k1³). -/
theorem anharmonic_coefficient_eq_single_fraction (k1 b1 g1 : ℝ) (hk1 : 0 < k1) (hb1 : 0 < b1) (hg1 : 0 < g1) :
    9 * g1 / k1 ^ 2 - b1 ^ 2 / (2 * k1 ^ 3) = (18 * g1 * k1 - b1 ^ 2) / (2 * k1 ^ 3) := by
  field_simp
  ring

/-- The potential energy at u = v = w = −x equals 3·g1·x² times the sum of the square (x − b1/(6·g1))² and the constant (18·g1·k1 − b1²)/(36·g1²). -/
theorem diagonal_potential_eq_completed_square (x k1 b1 g1 : ℝ) (hx : 0 < x) (hk1 : 0 < k1) (hb1 : 0 < b1) (hg1 : 0 < g1) :
    3 * k1 * x ^ 2 / 2 - b1 * x ^ 3 + 3 * g1 * x ^ 4 = 3 * g1 * x ^ 2 * ((x - b1 / (6 * g1)) ^ 2 + (18 * g1 * k1 - b1 ^ 2) / (36 * g1 ^ 2)) := by
  field_simp
  ring

end AnharmonicFreeEnergyAndCagePotential
